import Mathlib

/-!
# Restoring a memory bit line after a limited-swing read

A bit line of a static memory is modelled as a constant capacitance Cs to ground, which stores the energy Cs·v²/2 at voltage v. A read lowers the line from the supply voltage Vs by the swing ds, to Vs − ds. The cell is then switched off, and an ideal supply restores the line through a precharge device. Leakage is neglected, so the supply current equals the charging current Cs·dv/dts, where ts is the time since restoration began. Two precharge devices are considered: a resistor of resistance Rs, carrying the current (Vs − v)/Rs, and a nonlinear square-law device with coefficient ks, carrying the current ks·(Vs − v)². The quantities Cs, Vs, ds, Rs, ks and ts are taken to be positive, and derivatives are with respect to ts.
-/

open Real

namespace RestoringAMemoryBitLineAfter

/-- When the line goes from Vs − ds to Vs, its stored energy rises by Cs·ds·(Vs − ds/2). -/
theorem stored_energy_rise_on_restoration (Cs Vs ds : ℝ) (hCs : 0 < Cs) (hVs : 0 < Vs) (hds : 0 < ds) :
    Cs * (Vs ^ 2 - (Vs - ds) ^ 2) / 2 = Cs * ds * (Vs - ds / 2) := by
  ring

/-- The voltage v = Vs − ds·exp(−ts/(Rs·Cs)) satisfies the equation for charging through a resistor, Cs·dv/dts = (Vs − v)/Rs. -/
theorem exponential_recovery_solves_resistive_precharge_equation (Cs Vs ds Rs ts : ℝ) (hCs : 0 < Cs) (hVs : 0 < Vs) (hds : 0 < ds) (hRs : 0 < Rs)
    (hts : 0 < ts) :
    Cs * deriv (fun ts ↦ Vs - ds * exp ((-ts) / (Rs * Cs))) ts = (Vs - (Vs - ds * exp ((-ts) / (Rs * Cs)))) / Rs := by
  have hder : HasDerivAt (fun ts ↦ Vs - ds * exp ((-ts) / (Rs * Cs))) _ ts :=
    (((hasDerivAt_id' _).fun_neg.div_const (Rs * Cs)).exp.const_mul ds).const_sub Vs
  rw [hder.deriv]
  field_simp
  ring

/-- For the voltage v = Vs − ds·exp(−ts/(Rs·Cs)), the charging current Cs·dv/dts equals (ds/Rs)·exp(−ts/(Rs·Cs)). -/
theorem resistive_precharge_current_decays_exponentially (Cs Vs ds Rs ts : ℝ) (hCs : 0 < Cs) (hVs : 0 < Vs) (hds : 0 < ds) (hRs : 0 < Rs)
    (hts : 0 < ts) :
    Cs * deriv (fun ts ↦ Vs - ds * exp ((-ts) / (Rs * Cs))) ts = ds / Rs * exp ((-ts) / (Rs * Cs)) := by
  have hder : HasDerivAt (fun ts ↦ Vs - ds * exp ((-ts) / (Rs * Cs))) _ ts :=
    (((hasDerivAt_id' _).fun_neg.div_const (Rs * Cs)).exp.const_mul ds).const_sub Vs
  rw [hder.deriv]
  field_simp

/-- The voltage v = Vs − ds/(1 + ks·ds·ts/Cs) satisfies the equation for charging through a square-law device, Cs·dv/dts = ks·(Vs − v)². -/
theorem hyperbolic_recovery_solves_square_law_precharge_equation (Cs Vs ds ks ts : ℝ) (hCs : 0 < Cs) (hVs : 0 < Vs) (hds : 0 < ds) (hks : 0 < ks)
    (hts : 0 < ts) :
    Cs * deriv (fun ts ↦ Vs - ds / (1 + ks * ds * ts / Cs)) ts = ks * (ds / (1 + ks * ds * ts / Cs)) ^ 2 := by
  have hder : HasDerivAt (fun ts ↦ Vs - ds / (1 + ks * ds * ts / Cs)) _ ts :=
    ((hasDerivAt_const _ ds).fun_div ((((hasDerivAt_id' _).const_mul (ks * ds)).div_const Cs).const_add 1) (by positivity)).const_sub Vs
  rw [hder.deriv]
  field_simp
  ring

end RestoringAMemoryBitLineAfter
